import Mathlib

/-!
# SU(3) irreps: dimension, Casimir eigenvalue, SO(3) band size and the energy of spin-1 bosons

The SU(3) irrep (p, q) consists of traceless symmetric tensors with p upper and q lower indices. Its dimension d(p, q) counts the independent symmetric tensors of rank (p, q) minus those of rank (p−1, q−1). Its highest weight is h₁ = (2p+q)/3, h₂ = (q−p)/3, h₃ = −(p+2q)/3, and its quadratic Casimir eigenvalue is C₂ = ½Σhᵢ² + p + q. Under SO(3), a band with label K > 0 contains the angular momenta K, K+1, …, K+p.

For y spin-1 bosons in one spatial mode, with total spin v, no external field and pair energies ua (pair spin 0) and ub (pair spin 2), the interaction energy is E = U₀y(y−1)/2 + Uₛ[v(v+1)/2 − y], where U₀ = (ua+2ub)/3 and Uₛ = (ub−ua)/3.

These expressions are taken as given. The theorems are algebraic identities, stated for positive real variables.
-/

open Real

namespace SuIrrepsDimensionCasimirEigenvalueSo

/-- The count (p+1)(p+2)(q+1)(q+2)/4 of symmetric tensors, minus the count p(p+1)q(q+1)/4 of their traces, equals d(p, q) = (p+1)(q+1)(p+q+2)/2. -/
theorem dimension_from_difference_of_tensor_counts (p q : ℝ) (hp : 0 < p) (hq : 0 < q) :
    ((p + 1) * (p + 2) * (q + 1) * (q + 2) - p * (p + 1) * q * (q + 1)) / 4 = (p + 1) * (q + 1) * (p + q + 2) / 2 := by
  ring

/-- Half the sum of the squared highest-weight components, plus p + q, equals (p² + q² + pq + 3p + 3q)/3. -/
theorem casimir_eigenvalue_from_highest_weight (p q : ℝ) (hp : 0 < p) (hq : 0 < q) :
    (((2 * p + q) / 3) ^ 2 + ((q - p) / 3) ^ 2 + ((p + 2 * q) / 3) ^ 2) / 2 + p + q = (p ^ 2 + q ^ 2 + p * q + 3 * p + 3 * q) / 3 := by
  ring

/-- By the dimension formula, d(p, K) − d(p, K−2) equals (p+1)(p+2K+1), which is the number of states in the band K. -/
theorem dimension_difference_eq_band_size (p K : ℝ) (hp : 0 < p) (hK : 0 < K) :
    (p + 1) * (K + 1) * (p + K + 2) / 2 - (p + 1) * (K - 1) * (p + K) / 2 = (p + 1) * (p + 2 * K + 1) := by
  ring

/-- The expression ub·y(y−1)/2 + (ua−ub)(y−v)(y+v+1)/6 equals U₀y(y−1)/2 + Uₛ[v(v+1) − 2y]/2, the interaction energy of y spin-1 bosons with total spin v. -/
theorem spin_one_boson_energy_equivalent_forms (ua ub y v : ℝ) (hua : 0 < ua) (hub : 0 < ub) (hy : 0 < y) (hv : 0 < v) :
    ub * y * (y - 1) / 2 + (ua - ub) * (y - v) * (y + v + 1) / 6 = (ua + 2 * ub) / 3 * y * (y - 1) / 2 + (ub - ua) / 3 * (v * (v + 1) - 2 * y) / 2 := by
  ring

end SuIrrepsDimensionCasimirEigenvalueSo
